import Mathlib

/-!
# Gate-dependent access resistance and apparent channel length in a thin-film transistor

An n-channel, bottom-gate staggered InGaZnO thin-film transistor is considered at vanishing drain voltage and overdrive v. The drawn gap between source and drain is Lm, and the physical gap is Lm − dl. The channel resistance is (Lm − dl)/(kk·v), where kk is the product of width, mobility and gate capacitance per area, independent of v. The access resistance of both contacts together is taken as r0 + aa/v, with constants r0 and aa. Rg is the total resistance, and d is a shift of aa.

The last theorem concerns a different contact model, with two injection points per contact, one at the electrode edge and one behind it. Each has the injection resistance rv, and u is the resistance of the accumulation-layer segment between them. Rtwo is the access resistance of both contacts together.
-/

open Real

namespace GateDependentAccessResistanceAndApparent

/-- At the drawn length dl − kk·aa, the expression for the total resistance equals r0 at every positive overdrive. -/
theorem total_resistance_at_crossing_length (dl kk aa r0 v : ℝ) (hdl : 0 < dl) (hkk : 0 < kk) (haa : 0 < aa) (hr0 : 0 < r0)
    (hv : 0 < v) :
    r0 + aa / v + (dl - kk * aa - dl) / (kk * v) = r0 := by
  field_simp
  ring

/-- The derivative of the total resistance with respect to the overdrive, at fixed drawn length, is −(Lm − (dl − kk·aa))/(kk·v²). -/
theorem deriv_total_resistance_wrt_overdrive (Lm dl kk aa r0 v : ℝ) (hLm : 0 < Lm) (hdl : 0 < dl) (hkk : 0 < kk) (haa : 0 < aa)
    (hr0 : 0 < r0) (hv : 0 < v) :
    deriv (fun v ↦ r0 + aa / v + (Lm - dl) / (kk * v)) v = (-(Lm - (dl - kk * aa))) / (kk * v ^ 2) := by
  have hder : HasDerivAt (fun v ↦ r0 + aa / v + (Lm - dl) / (kk * v)) _ v :=
    (((hasDerivAt_const _ aa).fun_div (hasDerivAt_id' _) (by positivity)).const_add r0).fun_add ((hasDerivAt_const _ (Lm - dl)).fun_div ((hasDerivAt_id' _).const_mul kk) (by positivity))
  rw [hder.deriv]
  field_simp
  ring

/-- Increasing aa by d and dl by kk·d leaves the total resistance unchanged. -/
theorem total_resistance_invariant_under_joint_shift (Lm dl kk aa r0 v d Rg : ℝ) (hLm : 0 < Lm) (hdl : 0 < dl) (hkk : 0 < kk) (haa : 0 < aa)
    (hr0 : 0 < r0) (hv : 0 < v) (hd : 0 < d) (eRg : Rg = r0 + aa / v + (Lm - dl) / (kk * v)) :
    r0 + (aa + d) / v + (Lm - (dl + kk * d)) / (kk * v) = Rg := by
  subst eRg
  field_simp
  ring

/-- Two equal contacts in series, each consisting of rv in parallel with rv + u, have the total access resistance 2·rv·(rv + u)/(2·rv + u). -/
theorem access_resistance_two_injection_points (rv u Rtwo : ℝ) (hrv : 0 < rv) (hu : 0 < u) (eRtwo : Rtwo = 2 / (1 / rv + 1 / (rv + u))) :
    Rtwo = 2 * rv * (rv + u) / (2 * rv + u) := by
  subst eRtwo
  field_simp
  ring

end GateDependentAccessResistanceAndApparent
